import Mathlib

/-!
# Sensitivity of the inferred geometry of an oxide-wrapped wire to its charge response

A long wire is coaxial with its gate and wrapped in a linear, uniform oxide. A flat monitor carries an oxide of the same thickness and permittivity. The added electrons in the wire form a sheet at its surface. Per volt across the oxide, p is the number of electrons added per area of the monitor and w the number added per length of the wire. ep is the oxide permittivity divided by the elementary charge, so the oxide thickness is ep/p. rf is the wire radius inferred from p and w, and af = ln(1 + (ep/p)/rf) = 2π·ep/w. tf = rf·af is the equivalent planar thickness: that of a flat film of the same permittivity with the wire's capacitance per channel area. kf stands for af/(1 − exp(−af)).
-/

open Real

namespace SensitivityOfTheInferredGeometryOf

/-- The relative change of the inferred wire radius per relative change of the flat monitor's response p is −1, to first order and at fixed w and ep. -/
theorem radius_relative_sensitivity_to_flat_response (p w ep af rf : ℝ) (hp : 0 < p) (hw : 0 < w) (hep : 0 < ep) (hne : exp af - 1 ≠ 0)
    (hne1 : rf ≠ 0) (hne2 : exp (2 * π * ep / w) - 1 ≠ 0) (eaf : af = 2 * π * ep / w)
    (erf : rf = ep / p / (exp af - 1)) :
    p * deriv (fun p ↦ ep / p / (exp (2 * π * ep / w) - 1)) p / rf = -1 := by
  subst erf eaf
  have hder : HasDerivAt (fun p ↦ ep / p / (exp (2 * π * ep / w) - 1)) _ p :=
    ((hasDerivAt_const _ ep).fun_div (hasDerivAt_id' _) (by positivity)).div_const (exp (2 * π * ep / w) - 1)
  rw [hder.deriv]
  grind

/-- The relative change of the inferred wire radius per relative change of the wire's response w is kf = af/(1 − exp(−af)), to first order and at fixed p and ep. -/
theorem radius_relative_sensitivity_to_wire_response (p w ep af kf rf : ℝ) (hp : 0 < p) (hw : 0 < w) (hep : 0 < ep) (hne : 1 - exp (-af) ≠ 0)
    (hne1 : exp af - 1 ≠ 0) (hne2 : rf ≠ 0) (hne3 : exp (2 * π * ep / w) - 1 ≠ 0)
    (eaf : af = 2 * π * ep / w) (ekf : kf = af / (1 - exp (-af)))
    (erf : rf = ep / p / (exp af - 1)) :
    w * deriv (fun w ↦ ep / p / (exp (2 * π * ep / w) - 1)) w / rf = kf := by
  subst erf ekf eaf
  have hder : HasDerivAt (fun w ↦ ep / p / (exp (2 * π * ep / w) - 1)) _ w :=
    (hasDerivAt_const _ (ep / p)).fun_div (((hasDerivAt_const _ (2 * π * ep)).fun_div (hasDerivAt_id' _) (by positivity)).exp.sub_const 1) hne3
  rw [hder.deriv]
  simp only [Real.exp_add, Real.exp_sub, Real.exp_neg]
  field_simp
  ring

/-- The relative change of the equivalent planar thickness per relative change of the flat monitor's response p is −1, to first order and at fixed w and ep. -/
theorem equivalent_thickness_relative_sensitivity_to_flat_response (p w ep af rf tf : ℝ) (hp : 0 < p) (hw : 0 < w) (hep : 0 < ep) (hne : exp af - 1 ≠ 0)
    (hne1 : tf ≠ 0) (hne2 : exp (2 * π * ep / w) - 1 ≠ 0) (eaf : af = 2 * π * ep / w)
    (erf : rf = ep / p / (exp af - 1)) (etf : tf = rf * af) :
    p * deriv (fun p ↦ ep / p / (exp (2 * π * ep / w) - 1) * (2 * π * ep / w)) p / tf = -1 := by
  subst etf erf eaf
  have hder : HasDerivAt (fun p ↦ ep / p / (exp (2 * π * ep / w) - 1) * (2 * π * ep / w)) _ p :=
    (((hasDerivAt_const _ ep).fun_div (hasDerivAt_id' _) (by positivity)).div_const (exp (2 * π * ep / w) - 1)).mul_const (2 * π * ep / w)
  rw [hder.deriv]
  grind

/-- The relative change of the equivalent planar thickness per relative change of the wire's response w is kf − 1, to first order and at fixed p and ep. -/
theorem equivalent_thickness_relative_sensitivity_to_wire_response (p w ep af kf rf tf : ℝ) (hp : 0 < p) (hw : 0 < w) (hep : 0 < ep)
    (hne : 1 - exp (-af) ≠ 0) (hne1 : exp af - 1 ≠ 0) (hne2 : tf ≠ 0)
    (hne3 : exp (2 * π * ep / w) - 1 ≠ 0) (eaf : af = 2 * π * ep / w)
    (ekf : kf = af / (1 - exp (-af))) (erf : rf = ep / p / (exp af - 1)) (etf : tf = rf * af) :
    w * deriv (fun w ↦ ep / p / (exp (2 * π * ep / w) - 1) * (2 * π * ep / w)) w / tf = kf - 1 := by
  subst etf erf ekf eaf
  have hder : HasDerivAt (fun w ↦ ep / p / (exp (2 * π * ep / w) - 1) * (2 * π * ep / w)) _ w :=
    ((hasDerivAt_const _ (ep / p)).fun_div (((hasDerivAt_const _ (2 * π * ep)).fun_div (hasDerivAt_id' _) (by positivity)).exp.sub_const 1) hne3).fun_mul ((hasDerivAt_const _ (2 * π * ep)).fun_div (hasDerivAt_id' _) (by positivity))
  rw [hder.deriv]
  simp only [Real.exp_add, Real.exp_sub, Real.exp_neg]
  field_simp
  ring

end SensitivityOfTheInferredGeometryOf
